import Mathlib

/-!
# Image charge for a point charge above a flat dielectric

A point charge q lies in vacuum on the z axis, at height d above a flat solid that fills z < 0. The solid has a local, isotropic relative permittivity ee, and the field is electrostatic. Potentials are given in units of q/(4πε₀), with distances as lengths.

For z > 0, the trial potential is that of q and of an image charge −q(ee − 1)/(ee + 1) at z = −d. For z < 0, it is that of a single charge q(1 − (ee − 1)/(ee + 1)) at z = +d. The coordinates x and y, both taken positive, give the position along the surface, and z is the coordinate along the surface normal.
-/

open Real

namespace ImageChargeForAPointCharge

/-- At the surface z = 0, the trial potential for the vacuum side equals the trial potential for the solid. -/
theorem potential_continuous_at_surface (x y d ee : ℝ) (hx : 0 < x) (hy : 0 < y) (hd : 0 < d) (hee : 0 < ee)
    (hne : √(x ^ 2 + y ^ 2 + (0 - d) ^ 2) ≠ 0) (hne1 : √(x ^ 2 + y ^ 2 + (0 + d) ^ 2) ≠ 0) :
    1 / √(x ^ 2 + y ^ 2 + (0 - d) ^ 2) - (ee - 1) / (ee + 1) / √(x ^ 2 + y ^ 2 + (0 + d) ^ 2) = (1 - (ee - 1) / (ee + 1)) / √(x ^ 2 + y ^ 2 + (0 - d) ^ 2) := by
  ring

/-- At z = 0, the z-derivative of the vacuum-side potential equals ee times the z-derivative of the potential in the solid. This is the continuity of the normal component of the electric displacement. -/
theorem normal_displacement_continuous_at_surface (x y d ee : ℝ) (hx : 0 < x) (hy : 0 < y) (hd : 0 < d) (hee : 0 < ee)
    (hne : √(x ^ 2 + y ^ 2 + (0 - d) ^ 2) ≠ 0) (hne1 : √(x ^ 2 + y ^ 2 + (0 + d) ^ 2) ≠ 0) :
    deriv (fun z ↦ 1 / √(x ^ 2 + y ^ 2 + (z - d) ^ 2) - (ee - 1) / (ee + 1) / √(x ^ 2 + y ^ 2 + (z + d) ^ 2)) 0 = ee * deriv (fun z ↦ (1 - (ee - 1) / (ee + 1)) / √(x ^ 2 + y ^ 2 + (z - d) ^ 2)) 0 := by
  have hder1 : HasDerivAt (fun z ↦ 1 / √(x ^ 2 + y ^ 2 + (z - d) ^ 2) - (ee - 1) / (ee + 1) / √(x ^ 2 + y ^ 2 + (z + d) ^ 2)) _ 0 :=
    ((hasDerivAt_const _ 1).fun_div (((((hasDerivAt_id' _).sub_const d).fun_pow 2).const_add (x ^ 2 + y ^ 2)).sqrt (by positivity)) (by positivity)).fun_sub ((hasDerivAt_const _ ((ee - 1) / (ee + 1))).fun_div (((((hasDerivAt_id' _).add_const d).fun_pow 2).const_add (x ^ 2 + y ^ 2)).sqrt (by positivity)) (by positivity))
  have hder2 : HasDerivAt (fun z ↦ (1 - (ee - 1) / (ee + 1)) / √(x ^ 2 + y ^ 2 + (z - d) ^ 2)) _ 0 :=
    (hasDerivAt_const _ (1 - (ee - 1) / (ee + 1))).fun_div (((((hasDerivAt_id' _).sub_const d).fun_pow 2).const_add (x ^ 2 + y ^ 2)).sqrt (by positivity)) (by positivity)
  rw [hder1.deriv, hder2.deriv]
  field_simp
  ring

end ImageChargeForAPointCharge
